import Mathlib

/-!
# Curvature per unit mismatch strain of a moulded silicon bilayer

A moulding compound is bonded to silicon. The homogeneous, incrementally elastic layers bend freely under equal biaxial strain in linear plate theory. Force balance, moment balance and compatibility give the curvature per unit mismatch strain as lq/(lq² + Dq·Sq), taken here as a premise.

Silicon and compound have thicknesses xs and xm and biaxial moduli Ys and Ym, with nq = xm/xs and mq = Ym/Ys. The layers' mid-planes lie lq apart. Dq sums their bending stiffnesses about their own mid-planes, and Sq sums their reciprocal stretching stiffnesses. Pq = 1 + 4·mq·nq + 6·mq·nq² + 4·mq·nq³ + mq²·nq⁴, and Cq = 6·mq·nq·(1 + nq)/(xs·Pq) is the curvature coefficient. ra and rb are two values of mq, such as the rubbery and glassy ones; Ca and Cb are the corresponding values of Cq at unit silicon thickness.
-/

open Real

namespace CurvaturePerUnitMismatchStrainOf

/-- The denominator lq² + Dq·Sq, multiplied by 12 and by both stretching stiffnesses Ys·xs and Ym·xm and written out in thicknesses and moduli, equals Ys²·xs⁴·Pq. -/
theorem scaled_curvature_denominator_eq_polynomial (mq nq xs Ys Pq Ym xm : ℝ) (hmq : 0 < mq) (hnq : 0 < nq) (hxs : 0 < xs) (hYs : 0 < Ys)
    (ePq : Pq = 1 + 4 * mq * nq + 6 * mq * nq ^ 2 + 4 * mq * nq ^ 3 + mq ^ 2 * nq ^ 4)
    (eYm : Ym = mq * Ys) (exm : xm = nq * xs) :
    3 * Ys * xs * Ym * xm * (xs + xm) ^ 2 + (Ys * xs ^ 3 + Ym * xm ^ 3) * (Ys * xs + Ym * xm) = Ys ^ 2 * xs ^ 4 * Pq := by
  subst exm eYm ePq
  ring

/-- For positive thicknesses and moduli, the curvature per unit mismatch strain lq/(lq² + Dq·Sq) equals the closed form Cq = 6·mq·nq·(1 + nq)/(xs·Pq). -/
theorem curvature_per_mismatch_closed_form (mq nq xs Ys Pq Cq Ym xm Dq Sq lq : ℝ) (hmq : 0 < mq) (hnq : 0 < nq) (hxs : 0 < xs)
    (hYs : 0 < Ys)
    (ePq : Pq = 1 + 4 * mq * nq + 6 * mq * nq ^ 2 + 4 * mq * nq ^ 3 + mq ^ 2 * nq ^ 4)
    (eCq : Cq = 6 * mq * nq * (1 + nq) / (xs * Pq)) (eYm : Ym = mq * Ys) (exm : xm = nq * xs)
    (eDq : Dq = (Ys * xs ^ 3 + Ym * xm ^ 3) / 12) (eSq : Sq = 1 / (Ys * xs) + 1 / (Ym * xm))
    (elq : lq = (xs + xm) / 2) :
    lq / (lq ^ 2 + Dq * Sq) = Cq := by
  subst elq eSq eDq exm eYm eCq ePq
  field_simp
  ring

/-- At unit silicon thickness and the same positive thickness ratio nq, the curvature coefficients for two positive modulus ratios ra and rb satisfy 1/Ca − 1/Cb = (rb − ra)(1 − ra·rb·nq⁴)/(6·nq·(1 + nq)·ra·rb). -/
theorem reciprocal_curvature_coefficient_difference (nq ra rb Ca Cb : ℝ) (hnq : 0 < nq) (hra : 0 < ra) (hrb : 0 < rb)
    (eCa : Ca = 6 * ra * nq * (1 + nq) / (1 * (1 + 4 * ra * nq + 6 * ra * nq ^ 2 + 4 * ra * nq ^ 3 + ra ^ 2 * nq ^ 4)))
    (eCb : Cb = 6 * rb * nq * (1 + nq) / (1 * (1 + 4 * rb * nq + 6 * rb * nq ^ 2 + 4 * rb * nq ^ 3 + rb ^ 2 * nq ^ 4))) :
    1 / Ca - 1 / Cb = (rb - ra) * (1 - ra * rb * nq ^ 4) / (6 * nq * (1 + nq) * ra * rb) := by
  subst eCb eCa
  field_simp
  ring

end CurvaturePerUnitMismatchStrainOf
